import Mathlib

/-!
# Two identities for the cosine aerial image in the lumped-parameter model of a photoresist

Parallel trenches of pitch p are printed in a positive photoresist whose development rate is a power g of the local dose. Two interfering plane waves form the aerial image I = Ī(1 + m cos φ), where Ī is the mean intensity, m the modulation, and φ = 2πx/p the phase at distance x from a trench centre. In the theorems, ms is m and ph is φ, both taken positive.

The dose that puts the trench edge at x depends on the integral of (I/I(0))^(−g) from the centre to x. It is evaluated by substituting an angle u with cos u = (m + cos φ)/(1 + m cos φ). The log-slope of the image, σ = −d ln I/dx, is 2π/p times the derivative of −ln(1 + m cos φ) with respect to φ.
-/

open Real

namespace TwoIdentitiesForTheCosineAerial

/-- With cos u standing for (m + cos φ)/(1 + m cos φ), the image profile 1 + m cos φ equals (1 − m²)/(1 − m cos u), provided both denominators are nonzero. -/
theorem cosine_image_in_substituted_angle (ms ph : ℝ) (hms : 0 < ms) (hph : 0 < ph)
    (hne : 1 - ms * (ms + cos ph) / (1 + ms * cos ph) ≠ 0) (hne1 : 1 + ms * cos ph ≠ 0) :
    (1 - ms ^ 2) / (1 - ms * (ms + cos ph) / (1 + ms * cos ph)) = 1 + ms * cos ph := by
  grind

/-- Where 1 + m cos φ is nonzero, the derivative of −ln(1 + m cos φ) with respect to the phase φ is m sin φ/(1 + m cos φ). -/
theorem cosine_image_log_slope_per_unit_phase (ms ph : ℝ) (hms : 0 < ms) (hph : 0 < ph) (hne : 1 + ms * cos ph ≠ 0) :
    deriv (fun ph ↦ -log (1 + ms * cos ph)) ph = ms * sin ph / (1 + ms * cos ph) := by
  have hder : HasDerivAt (fun ph ↦ -log (1 + ms * cos ph)) _ ph :=
    ((((hasDerivAt_id' _).cos.const_mul ms).const_add 1).log hne).fun_neg
  rw [hder.deriv]
  ring

end TwoIdentitiesForTheCosineAerial
